import Mathlib

/-!
# Cross-talk between microcells of an avalanche-diode imager

An avalanche-diode imager has square microcells, and its dark pulses are sorted by the number of fired cells. Each pulse starts from one primary avalanche, away from the edge of the array. Each fired cell makes one independent attempt to trigger each side neighbour that has not yet fired, and p is the probability that such an attempt succeeds. P1, P2 and P3 are the probabilities that a pulse has exactly one, two or three fired cells: P1 = (1 − p)⁴, P2 = 4p(1 − p)⁶ and P3 = 18p²(1 − p)⁸. The ratio P2/P1 is therefore 4p(1 − p)².
-/

open Real

namespace CrossTalkBetweenMicrocellsOfAn

/-- The ratio of two-cell to one-cell pulse probabilities, 4p(1 − p)², has the derivative 4(1 − p)(1 − 3p) with respect to the trigger probability p. -/
theorem deriv_two_to_one_cell_ratio (p : ℝ) (hp : 0 < p) :
    deriv (fun p ↦ 4 * p * (1 - p) ^ 2) p = 4 * (1 - p) * (1 - 3 * p) := by
  have hder : HasDerivAt (fun p ↦ 4 * p * (1 - p) ^ 2) _ p :=
    ((hasDerivAt_id' _).const_mul 4).fun_mul (((hasDerivAt_id' _).const_sub 1).fun_pow 2)
  rw [hder.deriv]
  ring

/-- For the given one-, two- and three-cell pulse probabilities, the combination P1·P3/P2² equals 9/8 for every trigger probability p between 0 and 1. -/
theorem cluster_probability_combination_eq_nine_eighths (p P1 P2 P3 : ℝ) (hp : 0 < p) (hne : P2 ^ 2 ≠ 0) (eP1 : P1 = (1 - p) ^ 4)
    (eP2 : P2 = 4 * p * (1 - p) ^ 6) (eP3 : P3 = 18 * p ^ 2 * (1 - p) ^ 8) :
    P1 * P3 / P2 ^ 2 = 9 / 8 := by
  subst eP3 eP2 eP1
  grind

end CrossTalkBetweenMicrocellsOfAn
